import Mathlib

/-!
# Gate voltage and pinch-off of a cylindrical junctionless nanowire

A long n-type semiconductor wire of radius b is surrounded by an oxide of thickness d and a metal gate. Source and drain are at zero voltage. The donors are uniform and fully ionised, with charge density rho (elementary charge times donor density), and there are no holes, traps or oxide charges. In the depletion description, a neutral core is surrounded by a shell without electrons. The pinch-off voltage VTs is the gate voltage at which the core radius reaches zero.

The absolute permittivities of semiconductor and oxide are es and eo. VF is the flat-band voltage, taken as positive here, and Cs = eo/(b log(1 + d/b)) is the oxide capacitance per unit area of the wire surface, with log the natural logarithm.
-/

open Real

namespace GateVoltageAndPinchOffOf

/-- When the neutral core fills the whole wire, the gate voltage given by the depletion formula equals the flat-band voltage. -/
theorem gate_voltage_eq_flat_band_of_full_core (b d es eo rho VF : ℝ) (hb : 0 < b) (hd : 0 < d) (hes : 0 < es) (heo : 0 < eo)
    (hrho : 0 < rho) (hVF : 0 < VF) (hne : 2 * b * (eo / (b * log (1 + d / b))) ≠ 0)
    (hne1 : b * log (1 + d / b) ≠ 0) :
    VF - rho / (4 * es) * (b ^ 2 - b ^ 2 - 2 * b ^ 2 * log (b / b)) - rho * (b ^ 2 - b ^ 2) / (2 * b * (eo / (b * log (1 + d / b)))) = VF := by
  norm_num

/-- The donor charge density times the derivative of the pinch-off voltage with respect to that density equals the pinch-off voltage minus the flat-band voltage. -/
theorem donor_charge_density_mul_deriv_pinch_off_voltage (b d es eo rho VF Cs VTs : ℝ) (hb : 0 < b) (hd : 0 < d) (hes : 0 < es) (heo : 0 < eo)
    (hrho : 0 < rho) (hVF : 0 < VF) (hne : b * log (1 + d / b) ≠ 0) (hne1 : 2 * Cs ≠ 0)
    (hne2 : 2 * (eo / (b * log (1 + d / b))) ≠ 0) (eCs : Cs = eo / (b * log (1 + d / b)))
    (eVTs : VTs = VF - rho * b ^ 2 / (4 * es) - rho * b / (2 * Cs)) :
    rho * deriv (fun rho ↦ VF - rho * b ^ 2 / (4 * es) - rho * b / (2 * (eo / (b * log (1 + d / b))))) rho = VTs - VF := by
  subst eVTs eCs
  have hder : HasDerivAt (fun rho ↦ VF - rho * b ^ 2 / (4 * es) - rho * b / (2 * (eo / (b * log (1 + d / b))))) _ rho :=
    ((((hasDerivAt_id' _).mul_const (b ^ 2)).div_const (4 * es)).const_sub VF).fun_sub (((hasDerivAt_id' _).mul_const b).div_const (2 * (eo / (b * log (1 + d / b)))))
  rw [hder.deriv]
  ring

end GateVoltageAndPinchOffOf
